import Mathlib

/-!
# Langevin capture: the charge–induced-dipole potential and the centrifugal barrier

An ion, treated as a point charge of magnitude qs, approaches a neutral particle without permanent multipole moments and induces a point dipole in it. The dipole follows the field without delay and supplies the whole interaction; the motion is classical and nonrelativistic. Here r is the separation, e0 the vacuum permittivity and als the neutral's polarizability volume, so that its SI polarizability is 4π·e0·als. The interaction energy is −Cs/r⁴, with Cs = als·qs²/(8π·e0). With En the collision energy in the centre-of-mass frame and b the impact parameter, conservation of energy and angular momentum gives radial motion in the effective potential U(r) = En·b²/r² − Cs/r⁴, whose first term is the centrifugal term. All these quantities, other than the potentials, are taken to be positive, and derivatives are with respect to r at fixed En, b and Cs.
-/

open Real

namespace LangevinCaptureTheChargeInducedDipole

/-- Minus one half of the SI polarizability 4π·e0·als times the square of the ion's Coulomb field qs/(4π·e0·r²) equals −als·(qs²/(4π·e0))/(2r⁴). -/
theorem induced_dipole_energy_eq_inverse_fourth_power (r als qs e0 : ℝ) (hr : 0 < r) (hals : 0 < als) (hqs : 0 < qs) (he0 : 0 < e0) :
    (-(4 * π * e0 * als)) * (qs / (4 * π * e0 * r ^ 2)) ^ 2 / 2 = (-als) * (qs ^ 2 / (4 * π * e0)) / (2 * r ^ 4) := by
  field_simp

/-- The derivative of the effective potential En·b²/r² − Cs/r⁴ with respect to the separation r is 2(2Cs − En·b²·r²)/r⁵. -/
theorem effective_potential_slope (r b En Cs : ℝ) (hr : 0 < r) (hb : 0 < b) (hEn : 0 < En) (hCs : 0 < Cs) :
    deriv (fun r ↦ En * b ^ 2 / r ^ 2 - Cs / r ^ 4) r = 2 * (2 * Cs - En * b ^ 2 * r ^ 2) / r ^ 5 := by
  have hder : HasDerivAt (fun r ↦ En * b ^ 2 / r ^ 2 - Cs / r ^ 4) _ r :=
    ((hasDerivAt_const _ (En * b ^ 2)).fun_div ((hasDerivAt_id' _).fun_pow 2) (by positivity)).fun_sub ((hasDerivAt_const _ Cs).fun_div ((hasDerivAt_id' _).fun_pow 4) (by positivity))
  rw [hder.deriv]
  field_simp
  ring

/-- At the separation r = √(2Cs/(En·b²)), the centrifugal term En·b²/r² and the magnitude Cs/r⁴ of the attractive potential have equal derivatives with respect to r. -/
theorem centrifugal_and_attractive_slopes_balance_at_barrier_radius (b En Cs : ℝ) (hb : 0 < b) (hEn : 0 < En) (hCs : 0 < Cs) :
    deriv (fun r ↦ En * b ^ 2 / r ^ 2) (√(2 * Cs / (En * b ^ 2))) = deriv (fun r ↦ Cs / r ^ 4) (√(2 * Cs / (En * b ^ 2))) := by
  have hder1 : HasDerivAt (fun r ↦ En * b ^ 2 / r ^ 2) _ (√(2 * Cs / (En * b ^ 2))) :=
    (hasDerivAt_const _ (En * b ^ 2)).fun_div ((hasDerivAt_id' _).fun_pow 2) (by positivity)
  have hder2 : HasDerivAt (fun r ↦ Cs / r ^ 4) _ (√(2 * Cs / (En * b ^ 2))) :=
    (hasDerivAt_const _ Cs).fun_div ((hasDerivAt_id' _).fun_pow 4) (by positivity)
  rw [hder1.deriv, hder2.deriv]
  grind

end LangevinCaptureTheChargeInducedDipole
